import Mathlib

/-!
# Layer growth and boundary resistances in an ageing copper–gallium joint

A CuGa₂ layer grows by diffusion between a copper pad and liquid gallium, replacing one boundary by two. Ky is the growth constant and ty the age. Heat flows steadily, carried by free electrons in two opposite streams whose mean temperature is the local temperature. G1, G2, G3 denote the change in one stream's heat flux per kelvin in each material. Resistances are per unit area.

At a single boundary, G1 and G2 belong to its two sides, and tau is the probability of crossing elastically from side 1 to side 2. The heat flux is G1·tau times the temperature difference between the arriving streams.

In the whole joint, G1, G2, G3 belong to copper, compound and gallium respectively. The original boundary scatters fully diffusely. Each new boundary scatters a fraction pv of arriving electrons diffusely and reflects the rest.
-/

open Real

namespace LayerGrowthAndBoundaryResistancesIn

/-- For positive Ky and ty, the layer thickness x = √(Ky·ty) grows at the rate dx/d(ty) = Ky/(2x). -/
theorem sqrt_thickness_satisfies_growth_equation (Ky ty : ℝ) (hKy : 0 < Ky) (hty : 0 < ty) :
    deriv (fun ty ↦ √(Ky * ty)) ty = Ky / (2 * √(Ky * ty)) := by
  have hder : HasDerivAt (fun ty ↦ √(Ky * ty)) _ ty :=
    ((hasDerivAt_id' _).const_mul Ky).sqrt (by positivity)
  rw [hder.deriv]
  ring

/-- Per kelvin of difference between the arriving streams, take the jump in local temperature as (2 − tau)/2 − tau·G1/(2·G2) and the heat flux as G1·tau. Their ratio, the boundary resistance, equals 1/(G1·tau) − 1/(2·G1) − 1/(2·G2). -/
theorem boundary_resistance_from_local_temperature_jump (G1 G2 tau : ℝ) (hG1 : 0 < G1) (hG2 : 0 < G2) (htau : 0 < tau) :
    ((2 - tau) / 2 - tau * G1 / (2 * G2)) / (G1 * tau) = 1 / (G1 * tau) - 1 / (2 * G1) - 1 / (2 * G2) := by
  field_simp

/-- The resistances of the two new boundaries, (1/pv − 1/2)(1/G1 + 1/G2) and (1/pv − 1/2)(1/G2 + 1/G3), added together and reduced by the original boundary's (1/G1 + 1/G3)/2, give 1/G2 + (1/pv − 1)(1/G1 + 2/G2 + 1/G3). -/
theorem boundary_resistance_change_with_partial_reflection (G1 G2 G3 pv : ℝ) (hG1 : 0 < G1) (hG2 : 0 < G2) (hG3 : 0 < G3) (hpv : 0 < pv) :
    (1 / pv - 1 / 2) * (1 / G1 + 1 / G2) + (1 / pv - 1 / 2) * (1 / G2 + 1 / G3) - (1 / G1 + 1 / G3) / 2 = 1 / G2 + (1 / pv - 1) * (1 / G1 + 2 / G2 + 1 / G3) := by
  ring

end LayerGrowthAndBoundaryResistancesIn
